import Mathlib

/-!
# Radius of curvature of a reflowed microlens

A resist cylinder on a flat base melts at constant volume, with its edge pinned, into a lens shaped as a spherical cap. In the theorems, aa is the radius of the cylinder, and hence of the cap's base, and hh is the height of the cap; both are positive lengths. The cap's radius of curvature is R = (aa² + hh²)/(2·hh). Equating the volumes of the cylinder and the cap gives the resist thickness needed for a cap of height hh as hh/2 + hh³/(6·aa²). The ratio hh/aa is the cap's aspect ratio, and hh = aa is the hemisphere. Here log is the natural logarithm, and the derivative is taken with respect to hh at fixed aa.
-/

open Real

namespace RadiusOfCurvatureOfAReflowed

/-- With R = (aa² + hh²)/(2·hh), the rim of the cap lies on the sphere of radius R centred on the axis a distance R below the apex: (R − hh)² + aa² = R². -/
theorem rim_lies_on_sphere (aa hh : ℝ) (haa : 0 < aa) (hhh : 0 < hh) :
    ((aa ^ 2 + hh ^ 2) / (2 * hh) - hh) ^ 2 + aa ^ 2 = ((aa ^ 2 + hh ^ 2) / (2 * hh)) ^ 2 := by
  field_simp
  ring

/-- At fixed base radius, the logarithmic derivative of the radius of curvature with respect to the cap height, hh·∂(ln R)/∂hh, equals −(1 − u²)/(1 + u²), where u = hh/aa. -/
theorem log_derivative_of_curvature_radius_wrt_height (aa hh : ℝ) (haa : 0 < aa) (hhh : 0 < hh) :
    hh * deriv (fun hh ↦ log ((aa ^ 2 + hh ^ 2) / (2 * hh))) hh = (-(1 - (hh / aa) ^ 2)) / (1 + (hh / aa) ^ 2) := by
  have hder : HasDerivAt (fun hh ↦ log ((aa ^ 2 + hh ^ 2) / (2 * hh))) _ hh :=
    ((((hasDerivAt_id' _).fun_pow 2).const_add (aa ^ 2)).fun_div ((hasDerivAt_id' _).const_mul 2) (by positivity)).log (by positivity)
  rw [hder.deriv]
  field_simp
  ring

/-- The radius of curvature minus the base radius equals (aa − hh)²/(2·hh). -/
theorem curvature_radius_minus_base_radius (aa hh : ℝ) (haa : 0 < aa) (hhh : 0 < hh) :
    (aa ^ 2 + hh ^ 2) / (2 * hh) - aa = (aa - hh) ^ 2 / (2 * hh) := by
  field_simp
  ring

/-- For a hemisphere, hh = aa, the expression for the resist thickness equals 2·aa/3. -/
theorem resist_thickness_for_hemisphere (aa : ℝ) (haa : 0 < aa) :
    aa / 2 + aa ^ 3 / (6 * aa ^ 2) = 2 * aa / 3 := by
  field_simp
  ring

end RadiusOfCurvatureOfAReflowed
